import Mathlib

/-!
# Rounding errors in a two-basis extrapolation of counterpoise-corrected interaction energies

The interaction energy of hydrogen fluoride and water is computed in three bases, i = 1, 2, 3. A model assumes that the counterpoise-corrected energy is Cᵢ = E + λδᵢ, where δᵢ is the counterpoise correction, E the basis-set limit and λ a coefficient common to all bases. When Cᵢ and δᵢ are formed from rounded total energies, Cᵢ = E + λδᵢ + eᵢ, where eᵢ collects the rounding errors.

Below, El is E and la is λ; q1, q2, q3 are the corrections δ₁, δ₂, δ₃ from the rounded energies; y1, y2, y3 are e₁, e₂, e₃. The straight line through bases 1 and 3 gives the estimates Lt = (C₁ − C₃)/(δ₁ − δ₃) for λ and Et = C₃ − Lt·δ₃ for E. The hypotheses take δ₁ ≠ δ₃ and take δᵢ, eᵢ, E and λ to be positive.
-/

open Real

namespace RoundingErrorsInATwoBasis

/-- The basis-set limit estimated from bases 1 and 3 differs from the model's limit by Et − E = (δ₁e₃ − δ₃e₁)/(δ₁ − δ₃). -/
theorem error_of_extrapolated_basis_set_limit (q1 q3 y1 y3 El la Lt Et : ℝ) (hq1 : 0 < q1) (hq3 : 0 < q3) (hy1 : 0 < y1) (hy3 : 0 < y3)
    (hEl : 0 < El) (hla : 0 < la) (hne : q1 - q3 ≠ 0)
    (eLt : Lt = (El + la * q1 + y1 - (El + la * q3 + y3)) / (q1 - q3))
    (eEt : Et = El + la * q3 + y3 - Lt * q3) :
    Et - El = (q1 * y3 - q3 * y1) / (q1 - q3) := by
  subst eEt eLt
  field_simp
  ring

/-- The residual C₂ − Et − Lt·δ₂ of basis 2 from the line through bases 1 and 3 equals e₂ − [(δ₁ − δ₂)e₃ + (δ₂ − δ₃)e₁]/(δ₁ − δ₃). -/
theorem basis_two_residual_in_terms_of_rounding_errors (q1 q2 q3 y1 y2 y3 El la Lt Et : ℝ) (hq1 : 0 < q1) (hq2 : 0 < q2) (hq3 : 0 < q3)
    (hy1 : 0 < y1) (hy2 : 0 < y2) (hy3 : 0 < y3) (hEl : 0 < El) (hla : 0 < la)
    (hne : q1 - q3 ≠ 0) (eLt : Lt = (El + la * q1 + y1 - (El + la * q3 + y3)) / (q1 - q3))
    (eEt : Et = El + la * q3 + y3 - Lt * q3) :
    El + la * q2 + y2 - Et - Lt * q2 = y2 - ((q1 - q2) * y3 + (q2 - q3) * y1) / (q1 - q3) := by
  subst eEt eLt
  field_simp
  ring

end RoundingErrorsInATwoBasis
